import Mathlib

/-!
# High-frequency capacitance and maximum depletion width of a MIS capacitor

A metal-insulator-semiconductor capacitor has a uniformly doped p-type substrate, treated in the depletion approximation. Charges and capacitances are per unit area. Ns is the acceptor concentration, es the permittivity of the semiconductor, qs the (positive) elementary charge, ws the width of the depletion layer, co the insulator capacitance, and ms the number of inversion electrons per area, which a fast ac signal leaves unchanged. The gate charge, counted from flat band, is qs·Ns·ws + qs·ms. The gate voltage, counted from the flat-band voltage, is the surface potential qs·Ns·ws²/(2·es) plus the gate charge divided by co.

x is the acceptor concentration divided by the intrinsic concentration nᵢ. With the surface potential pinned at twice the Fermi potential, log x / x is the square of the maximum depletion width in units of 4·es·k_B·T/(qs²·nᵢ), where T is the temperature and k_B the Boltzmann constant.
-/

open Real

namespace HighFrequencyCapacitanceAndMaximumDepletion

/-- With the inversion electrons held fixed, the change of gate voltage per change of gate charge as the depletion width varies is 1/co + ws/es. This is the reciprocal capacitance of the insulator and the depletion layer in series. -/
theorem inv_high_frequency_capacitance_eq_series (Ns es qs ws co ms : ℝ) (hNs : 0 < Ns) (hes : 0 < es) (hqs : 0 < qs) (hws : 0 < ws)
    (hco : 0 < co) (hms : 0 < ms) (hne : deriv (fun ws ↦ qs * Ns * ws + qs * ms) ws ≠ 0) :
    deriv (fun ws ↦ qs * Ns * ws ^ 2 / (2 * es) + (qs * Ns * ws + qs * ms) / co) ws / deriv (fun ws ↦ qs * Ns * ws + qs * ms) ws = 1 / co + ws / es := by
  have hder1 : HasDerivAt (fun ws ↦ qs * Ns * ws ^ 2 / (2 * es) + (qs * Ns * ws + qs * ms) / co) _ ws :=
    ((((hasDerivAt_id' _).fun_pow 2).const_mul (qs * Ns)).div_const (2 * es)).fun_add ((((hasDerivAt_id' _).const_mul (qs * Ns)).add_const (qs * ms)).div_const co)
  have hder2 : HasDerivAt (fun ws ↦ qs * Ns * ws + qs * ms) _ ws :=
    ((hasDerivAt_id' _).const_mul (qs * Ns)).add_const (qs * ms)
  rw [hder1.deriv, hder2.deriv]
  field_simp
  ring

/-- The derivative of the scaled squared maximum depletion width log x / x with respect to the doping ratio x is (1 − log x)/x². -/
theorem deriv_scaled_sq_max_depletion_width (x : ℝ) (hx : 0 < x) :
    deriv (fun x ↦ log x / x) x = (1 - log x) / x ^ 2 := by
  have hder : HasDerivAt (fun x ↦ log x / x) _ x :=
    ((hasDerivAt_id' _).log (by positivity)).fun_div (hasDerivAt_id' _) (by positivity)
  rw [hder.deriv]
  field_simp

end HighFrequencyCapacitanceAndMaximumDepletion
